import Mathlib

/-!
# Surface strain above a thickness-modulated Ge layer under a Si spacer

A thin coherent Ge layer of thickness h₀ + a cos kx (period L = 2π/k) lies at depth d under a Si spacer with a flat, free surface. Its misfit em is the relative excess of its lattice parameter over that of Si. All materials share linear isotropic elasticity with Lamé constants lam, mu and Poisson ratio nu. The displacement potential obeys ∇²φ = bet·ε*, with ε* the stress-free strain. The in-plane surface dilation is g = Ds cos kx, with Ds = 2(1+nu)·em·a·k·exp(−kd) taken as given. A thin coherent film of misfit em on this surface has in-plane elastic strains s1 = g − em and s2 = −em, normal strain s3, no normal stress, and biaxial modulus Ms = 2mu(1+nu)/(1−nu). For infinitely many in-phase layers at depths d, 2d, …, the summed amplitude is 2(1+nu)(em·a/d)·t·exp(−t)/(1−exp(−t)), where t = kd.
-/

open Real

namespace SurfaceStrainAboveAThicknessModulated

/-- The coefficient (3·lam + 2·mu)/(lam + 2·mu) of the stress-free strain in the equation for the displacement potential equals bet = (1 + nu)/(1 − nu). -/
theorem potential_source_coefficient_in_poisson_ratio (lam mu nu bet : ℝ) (hlam : 0 < lam) (hmu : 0 < mu) (hne : 1 - nu ≠ 0)
    (enu : nu = lam / (2 * (lam + mu))) (ebet : bet = (1 + nu) / (1 - nu)) :
    (3 * lam + 2 * mu) / (lam + 2 * mu) = bet := by
  subst ebet enu
  grind

/-- At fixed a, em and d, the dilation amplitude satisfies −(k/Ds)·∂Ds/∂k = kd − 1. The left side is its logarithmic derivative with respect to the period L = 2π/k. -/
theorem dilation_log_derivative_in_period (k d a em lam mu nu Ds : ℝ) (hk : 0 < k) (hd : 0 < d) (ha : 0 < a) (hem : 0 < em)
    (hlam : 0 < lam) (hmu : 0 < mu) (enu : nu = lam / (2 * (lam + mu)))
    (eDs : Ds = 2 * (1 + nu) * em * a * k * exp ((-k) * d)) :
    (-k) * deriv (fun k ↦ 2 * (1 + lam / (2 * (lam + mu))) * em * a * k * exp ((-k) * d)) k / Ds = k * d - 1 := by
  subst eDs enu
  have hder : HasDerivAt (fun k ↦ 2 * (1 + lam / (2 * (lam + mu))) * em * a * k * exp ((-k) * d)) _ k :=
    ((hasDerivAt_id' _).const_mul (2 * (1 + lam / (2 * (lam + mu))) * em * a)).fun_mul ((hasDerivAt_id' _).fun_neg.mul_const d).exp
  rw [hder.deriv]
  field_simp
  ring

/-- At fixed a, em and k, the logarithmic derivative of the dilation amplitude with respect to the spacer thickness is (d/Ds)·∂Ds/∂d = −kd. -/
theorem dilation_log_derivative_in_spacer_thickness (k d a em lam mu nu Ds : ℝ) (hk : 0 < k) (hd : 0 < d) (ha : 0 < a) (hem : 0 < em)
    (hlam : 0 < lam) (hmu : 0 < mu) (enu : nu = lam / (2 * (lam + mu)))
    (eDs : Ds = 2 * (1 + nu) * em * a * k * exp ((-k) * d)) :
    d * deriv (fun d ↦ 2 * (1 + lam / (2 * (lam + mu))) * em * a * k * exp ((-k) * d)) d / Ds = (-k) * d := by
  subst eDs enu
  have hder : HasDerivAt (fun d ↦ 2 * (1 + lam / (2 * (lam + mu))) * em * a * k * exp ((-k) * d)) _ d :=
    ((hasDerivAt_id' _).const_mul (-k)).exp.const_mul (2 * (1 + lam / (2 * (lam + mu))) * em * a * k)
  rw [hder.deriv]
  field_simp

/-- At k = 1/d, that is, at the period 2πd, the dilation amplitude equals 2(1 + nu)(em·a/d)·exp(−1). -/
theorem dilation_amplitude_at_kd_eq_one (d a em lam mu nu : ℝ) (hd : 0 < d) (ha : 0 < a) (hem : 0 < em) (hlam : 0 < lam)
    (hmu : 0 < mu) (enu : nu = lam / (2 * (lam + mu))) :
    2 * (1 + lam / (2 * (lam + mu))) * em * a * (1 / d) * exp ((-(1 / d)) * d) = 2 * (1 + nu) * em * a / d * exp (-1) := by
  subst enu
  field_simp

/-- When the normal strain is s3 = −lam(s1 + s2)/(lam + 2·mu), the value for zero normal stress, the isotropic elastic energy density equals [mu/(1 − nu)](s1² + s2² + 2·nu·s1·s2). -/
theorem film_energy_density_without_normal_stress (lam mu s1 s2 nu s3 : ℝ) (hlam : 0 < lam) (hmu : 0 < mu) (hne : 1 - nu ≠ 0)
    (enu : nu = lam / (2 * (lam + mu))) (es3 : s3 = (-lam) * (s1 + s2) / (lam + 2 * mu)) :
    lam / 2 * (s1 + s2 + s3) ^ 2 + mu * (s1 ^ 2 + s2 ^ 2 + s3 ^ 2) = mu / (1 - nu) * (s1 ^ 2 + s2 ^ 2 + 2 * nu * s1 * s2) := by
  subst es3 enu
  grind

/-- Where the surface dilation is zero, the film has the elastic energy density Ms·em². -/
theorem film_energy_density_at_zero_dilation (em lam mu nu Ms : ℝ) (hem : 0 < em) (hlam : 0 < lam) (hmu : 0 < mu) (hne : 1 - nu ≠ 0)
    (hne1 : 1 - lam / (2 * (lam + mu)) ≠ 0) (enu : nu = lam / (2 * (lam + mu)))
    (eMs : Ms = 2 * mu * (1 + nu) / (1 - nu)) :
    mu / (1 - lam / (2 * (lam + mu))) * ((0 - em) ^ 2 + em ^ 2 - 2 * (lam / (2 * (lam + mu))) * (0 - em) * em) = Ms * em ^ 2 := by
  subst eMs enu
  ring

/-- The derivative of the film's elastic energy density with respect to the surface dilation g, taken at g = 0, is −Ms·em. -/
theorem film_energy_density_slope_at_zero_dilation (em lam mu nu Ms : ℝ) (hem : 0 < em) (hlam : 0 < lam) (hmu : 0 < mu) (hne : 1 - nu ≠ 0)
    (hne1 : 1 - lam / (2 * (lam + mu)) ≠ 0) (enu : nu = lam / (2 * (lam + mu)))
    (eMs : Ms = 2 * mu * (1 + nu) / (1 - nu)) :
    deriv (fun g ↦ mu / (1 - lam / (2 * (lam + mu))) * ((g - em) ^ 2 + em ^ 2 - 2 * (lam / (2 * (lam + mu))) * (g - em) * em)) 0 = (-Ms) * em := by
  subst eMs enu
  have hder : HasDerivAt (fun g ↦ mu / (1 - lam / (2 * (lam + mu))) * ((g - em) ^ 2 + em ^ 2 - 2 * (lam / (2 * (lam + mu))) * (g - em) * em)) _ 0 :=
    (((((hasDerivAt_id' _).sub_const em).fun_pow 2).add_const (em ^ 2)).fun_sub ((((hasDerivAt_id' _).sub_const em).const_mul (2 * (lam / (2 * (lam + mu))))).mul_const em)).const_mul (mu / (1 - lam / (2 * (lam + mu))))
  rw [hder.deriv]
  ring

/-- For t = kd > 0, the factor t·exp(−t)/(1 − exp(−t)) in the dilation amplitude of the infinite in-phase stack equals t/(exp(t) − 1). -/
theorem infinite_stack_factor_eq_t_div_exp_sub_one (t : ℝ) (ht : 0 < t) (hne : 1 - exp (-t) ≠ 0) (hne1 : exp t - 1 ≠ 0) :
    t * exp (-t) / (1 - exp (-t)) = t / (exp t - 1) := by
  simp only [Real.exp_add, Real.exp_sub, Real.exp_neg]
  field_simp

end SurfaceStrainAboveAThicknessModulated
